import Mathlib

/-!
# Drain current and series resistance of a gate-all-around nanowire transistor

An n-channel silicon nanowire transistor with a gate all around is in inversion and below saturation. Its channel charge is linear in the local gate-channel voltage, and its series resistance is split equally between source and drain.

Vg is the applied gate-source voltage, V the applied drain-source voltage, VT the threshold voltage and cur the drain current. x stands for Vg − VT − V/2. The mobility is μ₀/(1 + a·x), with low-field mobility μ₀ and attenuation coefficient a, and b = μ₀C′/L, with oxide capacitance per length C′ and gate length L.

Rs is the total constant series resistance, and k is the coefficient of an additional series resistance k/x. Is is the drain current with Rs alone, Ik the one with Rs + k/x. gs is the derivative of Is with respect to x at fixed V, which is the transconductance.
-/

open Real

namespace DrainCurrentAndSeriesResistanceOf

/-- With the series resistance split equally between source and drain, the gate-source voltage minus the threshold voltage minus half the drain-source voltage has the same value for the internal voltages as for the applied ones. -/
theorem internal_and_applied_voltages_give_same_x (V Rs cur Vg VT : ℝ) (hV : 0 < V) (hRs : 0 < Rs) (hcur : 0 < cur) (hVg : 0 < Vg)
    (hVT : 0 < VT) :
    Vg - cur * Rs / 2 - VT - (V - cur * Rs) / 2 = Vg - VT - V / 2 := by
  ring

/-- The drain current Is = V/(1/(b·x) + a/b + Rs) satisfies the transistor's current equation, in which the voltage across the channel is V − Is·Rs. -/
theorem drain_current_solves_equation_with_constant_series_resistance (x b V a Rs Is : ℝ) (hx : 0 < x) (hb : 0 < b) (hV : 0 < V) (ha : 0 < a) (hRs : 0 < Rs)
    (eIs : Is = V / (1 / (b * x) + a / b + Rs)) :
    b * x * (V - Is * Rs) / (1 + a * x) = Is := by
  subst eIs
  field_simp
  ring

/-- For the drain current with constant series resistance, the derivative of the total resistance V/Is with respect to x is −V·gs/Is². -/
theorem total_resistance_derivative_from_transconductance (x b V a Rs Is gs : ℝ) (hx : 0 < x) (hb : 0 < b) (hV : 0 < V) (ha : 0 < a) (hRs : 0 < Rs)
    (eIs : Is = V / (1 / (b * x) + a / b + Rs))
    (egs : gs = deriv (fun x ↦ V / (1 / (b * x) + a / b + Rs)) x) :
    deriv (fun x ↦ V / (V / (1 / (b * x) + a / b + Rs))) x = (-V) * gs / Is ^ 2 := by
  subst egs eIs
  have hder1 : HasDerivAt (fun x ↦ V / (V / (1 / (b * x) + a / b + Rs))) _ x :=
    (hasDerivAt_const _ V).fun_div ((hasDerivAt_const _ V).fun_div ((((hasDerivAt_const _ 1).fun_div ((hasDerivAt_id' _).const_mul b) (by positivity)).add_const (a / b)).add_const Rs) (by positivity)) (by positivity)
  have hder2 : HasDerivAt (fun x ↦ V / (1 / (b * x) + a / b + Rs)) _ x :=
    (hasDerivAt_const _ V).fun_div ((((hasDerivAt_const _ 1).fun_div ((hasDerivAt_id' _).const_mul b) (by positivity)).add_const (a / b)).add_const Rs) (by positivity)
  rw [hder1.deriv, hder2.deriv]
  ring

/-- When the series resistance is Rs + k/x, the drain current Ik = V/((1/b + k)/x + a/b + Rs) satisfies the transistor's current equation, in which the voltage across the channel is V − Ik·(Rs + k/x). -/
theorem drain_current_solves_equation_with_gate_dependent_series_resistance (x b V a Rs k Ik : ℝ) (hx : 0 < x) (hb : 0 < b) (hV : 0 < V) (ha : 0 < a) (hRs : 0 < Rs)
    (hk : 0 < k) (eIk : Ik = V / ((1 / b + k) / x + a / b + Rs)) :
    b * x * (V - Ik * (Rs + k / x)) / (1 + a * x) = Ik := by
  subst eIk
  field_simp
  ring

end DrainCurrentAndSeriesResistanceOf
